import Mathlib

/-!
# Ladder denominators and a single pole in the third-order self-energy

The diagonal self-energy of a closed-shell Hartree–Fock reference is expanded in the electron repulsion minus the Hartree–Fock potential. In the third-order ladder diagram, two parallel lines have total energy za. Mixed products contain both a particle pair of energy ea and a hole pair of energy fa.

A single pole of the second-order self-energy is g²/De, where g is the coupling and De = ω − E is the energy ω minus the pole position E. The coupling receives a second-order correction gp and the pole position a first-order shift kap, both scaled by the parameter lam. The coefficient linear in lam is the pole's third-order term. The ratios are Aa = 2·gp/g, the single-pole value of the outer-valence Green's function (OVGF) ratio, and Bb = kap/De. The theorems assume that za, ea, fa, g, gp, kap and De are positive.
-/

open Real

namespace LadderDenominatorsAndASinglePole

/-- For positive, pairwise distinct energies za, ea and fa, the mixed product −1/((za − ea)(za − fa)) equals the particle-pair pole 1/(za − ea) minus the hole-pair pole 1/(za − fa), with the difference divided by fa − ea. -/
theorem mixed_ladder_product_partial_fractions (za ea fa : ℝ) (hza : 0 < za) (hea : 0 < ea) (hfa : 0 < fa)
    (hne : (za - ea) * (za - fa) ≠ 0) (hne1 : fa - ea ≠ 0) (hne2 : za - ea ≠ 0)
    (hne3 : za - fa ≠ 0) :
    (-1) / ((za - ea) * (za - fa)) = (1 / (za - ea) - 1 / (za - fa)) / (fa - ea) := by
  field_simp
  ring

/-- For positive g, gp, kap and De, the derivative of the corrected pole (g + lam·gp)²/(De − lam·kap) with respect to lam at lam = 0 equals the second-order term g²/De times Aa + Bb. -/
theorem single_pole_third_order_term (g gp kap De Aa Bb : ℝ) (hg : 0 < g) (hgp : 0 < gp) (hkap : 0 < kap) (hDe : 0 < De)
    (hne : De - 0 * kap ≠ 0) (eAa : Aa = 2 * gp / g) (eBb : Bb = kap / De) :
    deriv (fun lam ↦ (g + lam * gp) ^ 2 / (De - lam * kap)) 0 = g ^ 2 / De * (Aa + Bb) := by
  subst eBb eAa
  have hder : HasDerivAt (fun lam ↦ (g + lam * gp) ^ 2 / (De - lam * kap)) _ 0 :=
    ((((hasDerivAt_id' _).mul_const gp).const_add g).fun_pow 2).fun_div (((hasDerivAt_id' _).mul_const kap).const_sub De) (by positivity)
  rw [hder.deriv]
  field_simp
  ring

end LadderDenominatorsAndASinglePole
